import Mathlib

/-!
# Curvature of a misfitting elastic bilayer at any thickness ratio

A film (0≤z≤hf) is bonded to a substrate (−hs≤z≤0); the total thickness is Hs. Both layers are homogeneous, linearly elastic, and isotropic or cubic with axes along x, y, z. The bilayer is wide and unloaded; strains are small. A layer has stiffness constants c11, c12 and biaxial modulus Mb; M(z) is Mf in the film, Ms in the substrate. The misfit strain em, here positive, carries the stress-free substrate into the stress-free film. Aa, Bb, Jj are the thickness integrals of M, M·z, M·z². The curvature formula kap = 6·em·Mf·Ms·hf·hs·Hs/Qq, taken as given, comes from vanishing edge force and moment; Qq = 12(Aa·Jj−Bb²), and kap>0 puts the film on the convex side. Dd is the bending stiffness about the neutral plane, ∫M·(z−Bb/Aa)²dz. Further, Kk = Mf·Ms·hf·hs/Aa, Del = Bb/(Hs·√(Mf·Ms·hf·hs)), rr = √(Mf/Ms) and xs = hf/Hs. The normalized curvature is η = kap/(3·em/(2·Hs)).
-/

open Real

namespace CurvatureOfAMisfittingElasticBilayer

/-- For positive c11 and c12, the biaxial modulus c11 + c12 − 2·c12²/c11 equals (c11 − c12)(c11 + 2·c12)/c11. -/
theorem biaxial_modulus_factorization (c12 c11 Mb : ℝ) (hc12 : 0 < c12) (hc11 : 0 < c11)
    (eMb : Mb = c11 + c12 - 2 * c12 ^ 2 / c11) :
    Mb = (c11 - c12) * (c11 + 2 * c12) / c11 := by
  subst eMb
  field_simp
  ring

/-- The combination Aa·hf/2 − Bb, which arises when the interface strain is eliminated from the force and moment balances, equals Ms·hs·Hs/2. -/
theorem stiffness_moment_about_film_midplane (Mf Ms hf hs Aa Bb Hs : ℝ) (hMf : 0 < Mf) (hMs : 0 < Ms) (hhf : 0 < hf) (hhs : 0 < hs)
    (eAa : Aa = Mf * hf + Ms * hs) (eBb : Bb = (Mf * hf ^ 2 - Ms * hs ^ 2) / 2)
    (eHs : Hs = hf + hs) :
    Aa * hf / 2 - Bb = Ms * hs * Hs / 2 := by
  subst eHs eBb eAa
  ring

/-- Twelve times the determinant Aa·Jj − Bb² of the force and moment balances equals Mf²·hf⁴ + Ms²·hs⁴ + Mf·Ms·hf·hs·(4·hf² + 6·hf·hs + 4·hs²), the expanded form of Qq. -/
theorem force_moment_determinant_expansion (Mf Ms hf hs Aa Bb Jj Qq : ℝ) (hMf : 0 < Mf) (hMs : 0 < Ms) (hhf : 0 < hf) (hhs : 0 < hs)
    (eAa : Aa = Mf * hf + Ms * hs) (eBb : Bb = (Mf * hf ^ 2 - Ms * hs ^ 2) / 2)
    (eJj : Jj = (Mf * hf ^ 3 + Ms * hs ^ 3) / 3)
    (eQq : Qq = Mf ^ 2 * hf ^ 4 + Ms ^ 2 * hs ^ 4 + Mf * Ms * hf * hs * (4 * hf ^ 2 + 6 * hf * hs + 4 * hs ^ 2)) :
    12 * (Aa * Jj - Bb ^ 2) = Qq := by
  subst eQq eJj eBb eAa
  ring

/-- The denominator Qq of the curvature is the square of Mf·hf² − Ms·hs² plus 4·Mf·Ms·hf·hs·Hs². -/
theorem curvature_denominator_as_square_plus_product (Mf Ms hf hs Hs Qq : ℝ) (hMf : 0 < Mf) (hMs : 0 < Ms) (hhf : 0 < hf) (hhs : 0 < hs)
    (eHs : Hs = hf + hs)
    (eQq : Qq = Mf ^ 2 * hf ^ 4 + Ms ^ 2 * hs ^ 4 + Mf * Ms * hf * hs * (4 * hf ^ 2 + 6 * hf * hs + 4 * hs ^ 2)) :
    Qq = (Mf * hf ^ 2 - Ms * hs ^ 2) ^ 2 + 4 * Mf * Ms * hf * hs * Hs ^ 2 := by
  subst eQq eHs
  ring

/-- The curvature equals 3·em/(2·Hs) divided by 1 + Del², where Del is the dimensionless imbalance between Mf·hf² and Ms·hs². -/
theorem curvature_in_terms_of_stiffness_imbalance (Mf Ms hf hs em Hs Del Qq kap : ℝ) (hMf : 0 < Mf) (hMs : 0 < Ms) (hhf : 0 < hf)
    (hhs : 0 < hs) (hem : 0 < em) (hne : 1 + Del ^ 2 ≠ 0) (eHs : Hs = hf + hs)
    (eDel : Del = (Mf * hf ^ 2 - Ms * hs ^ 2) / (2 * Hs * √(Mf * Ms * hf * hs)))
    (eQq : Qq = Mf ^ 2 * hf ^ 4 + Ms ^ 2 * hs ^ 4 + Mf * Ms * hf * hs * (4 * hf ^ 2 + 6 * hf * hs + 4 * hs ^ 2))
    (ekap : kap = 6 * em * Mf * Ms * hf * hs * Hs / Qq) :
    kap = 3 * em / (2 * Hs) / (1 + Del ^ 2) := by
  subst ekap eQq eDel eHs
  field_simp
  rw [Real.sq_sqrt (by positivity)]
  ring

/-- When the film modulus is Ms·hs²/hf², so that Mf·hf² = Ms·hs², the curvature formula gives 3·em/(2·Hs), which contains neither modulus. -/
theorem curvature_of_balanced_bilayer (Ms hf hs em Hs : ℝ) (hMs : 0 < Ms) (hhf : 0 < hf) (hhs : 0 < hs) (hem : 0 < em)
    (eHs : Hs = hf + hs) :
    6 * em * (Ms * hs ^ 2 / hf ^ 2) * Ms * hf * hs * (hf + hs) / ((Ms * hs ^ 2 / hf ^ 2) ^ 2 * hf ^ 4 + Ms ^ 2 * hs ^ 4 + Ms * hs ^ 2 / hf ^ 2 * Ms * hf * hs * (4 * hf ^ 2 + 6 * hf * hs + 4 * hs ^ 2)) = 3 * em / (2 * Hs) := by
  subst eHs
  field_simp
  ring

/-- At the film fraction xs = 1/(1 + rr), the normalized curvature η, written in terms of rr and xs, equals 1. -/
theorem normalized_curvature_eq_one_at_balanced_film_fraction (rr xs : ℝ) (hrr : 0 < rr)
    (hne : rr ^ 4 * xs ^ 4 + (1 - xs) ^ 4 + rr ^ 2 * xs * (1 - xs) * (4 * xs ^ 2 + 6 * xs * (1 - xs) + 4 * (1 - xs) ^ 2) ≠ 0)
    (exs : xs = 1 / (1 + rr)) :
    4 * rr ^ 2 * xs * (1 - xs) / (rr ^ 4 * xs ^ 4 + (1 - xs) ^ 4 + rr ^ 2 * xs * (1 - xs) * (4 * xs ^ 2 + 6 * xs * (1 - xs) + 4 * (1 - xs) ^ 2)) = 1 := by
  subst exs
  grind

/-- The expression Kk·em·Hs/(2·Dd) for the curvature of least elastic energy equals the curvature kap given by the force and moment balances. -/
theorem energy_curvature_eq_force_balance_curvature (Mf Ms hf hs em Aa Qq Dd Hs Kk kap : ℝ) (hMf : 0 < Mf) (hMs : 0 < Ms) (hhf : 0 < hf)
    (hhs : 0 < hs) (hem : 0 < em) (eAa : Aa = Mf * hf + Ms * hs)
    (eQq : Qq = Mf ^ 2 * hf ^ 4 + Ms ^ 2 * hs ^ 4 + Mf * Ms * hf * hs * (4 * hf ^ 2 + 6 * hf * hs + 4 * hs ^ 2))
    (eDd : Dd = Qq / (12 * Aa)) (eHs : Hs = hf + hs) (eKk : Kk = Mf * Ms * hf * hs / Aa)
    (ekap : kap = 6 * em * Mf * Ms * hf * hs * Hs / Qq) :
    Kk * em * Hs / (2 * Dd) = kap := by
  subst ekap eKk eHs eDd eQq eAa
  field_simp
  ring

/-- For layers of equal thickness, the normalized curvature η equals 16·rr²/(rr⁴ + 14·rr² + 1), where rr² is the modulus ratio Mf/Ms. -/
theorem normalized_curvature_for_equal_thicknesses (rr : ℝ) (hrr : 0 < rr)
    (hne : rr ^ 4 * (1 / 2) ^ 4 + (1 - 1 / 2) ^ 4 + rr ^ 2 * (1 / 2) * (1 - 1 / 2) * (4 * (1 / 2) ^ 2 + 6 * (1 / 2) * (1 - 1 / 2) + 4 * (1 - 1 / 2) ^ 2) ≠ 0) :
    4 * rr ^ 2 * (1 / 2) * (1 - 1 / 2) / (rr ^ 4 * (1 / 2) ^ 4 + (1 - 1 / 2) ^ 4 + rr ^ 2 * (1 / 2) * (1 - 1 / 2) * (4 * (1 / 2) ^ 2 + 6 * (1 / 2) * (1 - 1 / 2) + 4 * (1 - 1 / 2) ^ 2)) = 16 * rr ^ 2 / (rr ^ 4 + 14 * rr ^ 2 + 1) := by
  field_simp
  ring

/-- For positive c11 and c12, the plane-stress stiffness c11 − c12²/c11, the coefficient of the elastic strain along x in the stress along x, equals Mb/(1 + ν), with the Poisson ratio ν = c12/(c11 + c12). -/
theorem plane_stress_stiffness_from_biaxial_modulus (c12 c11 Mb : ℝ) (hc12 : 0 < c12) (hc11 : 0 < c11)
    (eMb : Mb = c11 + c12 - 2 * c12 ^ 2 / c11) :
    c11 - c12 ^ 2 / c11 = Mb / (1 + c12 / (c11 + c12)) := by
  subst eMb
  field_simp
  ring

end CurvatureOfAMisfittingElasticBilayer
